import Mathlib

/-!
# Electrostatic force, equilibrium and strip deflection in a vacuum-gap ultrasonic cell

A rigid plate on a linear spring faces a fixed electrode across an evacuated gap. Constant outside pressure and a voltage push it towards that electrode; the field is uniform, without fringing. xs is the plate's displacement towards the electrode, gs the gap with neither pressure nor voltage, es the vacuum permittivity, As the electrode area and vs the potential difference across the gap.

Gp is the gap left when pressure alone acts, and u the further displacement from that position. In equilibrium, u(Gp − u)² is proportional to the squared voltage.

In a model cell the plate is a bar, displaced by xs without tilting and held by thin elastic strips clamped to a frame. Ls is the span of a strip from frame to bar, Dd its bending stiffness per unit length of cell, and ps the outside pressure.
-/

open Real

namespace ElectrostaticForceEquilibriumAndStripDeflection

/-- Half the squared voltage times the derivative of the capacitance es·As/(gs − xs) with respect to the displacement xs equals the electrostatic force es·As·vs²/(2(gs − xs)²). -/
theorem electrostatic_force_from_capacitance_derivative (xs gs es As vs : ℝ) (hxs : 0 < xs) (hgs : 0 < gs) (hes : 0 < es) (hAs : 0 < As)
    (hvs : 0 < vs) (hne : gs - xs ≠ 0) (hne1 : 2 * (gs - xs) ^ 2 ≠ 0) :
    vs ^ 2 / 2 * deriv (fun xs ↦ es * As / (gs - xs)) xs = es * As * vs ^ 2 / (2 * (gs - xs) ^ 2) := by
  have hder : HasDerivAt (fun xs ↦ es * As / (gs - xs)) _ xs :=
    (hasDerivAt_const _ (es * As)).fun_div ((hasDerivAt_id' _).const_sub gs) hne
  rw [hder.deriv]
  field_simp
  ring

/-- The derivative of the equilibrium function u(Gp − u)² with respect to the displacement u is (Gp − u)(Gp − 3u). -/
theorem deriv_equilibrium_function (u Gp : ℝ) (hu : 0 < u) (hGp : 0 < Gp) :
    deriv (fun u ↦ u * (Gp - u) ^ 2) u = (Gp - u) * (Gp - 3 * u) := by
  have hder : HasDerivAt (fun u ↦ u * (Gp - u) ^ 2) _ u :=
    (hasDerivAt_id' _).fun_mul (((hasDerivAt_id' _).const_sub Gp).fun_pow 2)
  rw [hder.deriv]
  ring

/-- At a displacement of one third of the gap Gp, the equilibrium function u(Gp − u)² has the value 4Gp³/27. -/
theorem equilibrium_function_at_one_third_gap (Gp : ℝ) (hGp : 0 < Gp) :
    Gp / 3 * (Gp - Gp / 3) ^ 2 = 4 * Gp ^ 3 / 27 := by
  ring

/-- At distance s = Ls from the frame, the strip deflection xs(3s²/Ls² − 2s³/Ls³) + ps·s²(Ls − s)²/(24Dd) equals the displacement xs of the bar. -/
theorem strip_deflection_at_bar_eq_bar_displacement (xs Ls Dd ps : ℝ) (hxs : 0 < xs) (hLs : 0 < Ls) (hDd : 0 < Dd) (hps : 0 < ps) :
    xs * (3 * Ls ^ 2 / Ls ^ 2 - 2 * Ls ^ 3 / Ls ^ 3) + ps * Ls ^ 2 * (Ls - Ls) ^ 2 / (24 * Dd) = xs := by
  field_simp
  ring

end ElectrostaticForceEquilibriumAndStripDeflection
